import Mathlib

/-!
# Decay modes of a resistive wire with a driver and a capacitive load

A uniform wire with total resistance R and total capacitance C to ground, without inductance or leakage, is driven by an ideal voltage step behind a resistance aR and loaded by a capacitor bC to ground. The position u is the fraction of the wire length from the driver (u = 0) to the load (u = 1). The deviation of the voltage from its final value is studied for a mode v(u)·exp(−x²t/(RC)), where t is time and x is a positive dimensionless number. The mode shape is v(u) = sin(xu) + a·x·cos(xu), up to a constant factor. Current balance requires v′(0) · a = v(0) at the driver and v′(1) = b·x²·v(1) at the load, where the prime means the derivative with respect to u.
-/

open Real

namespace DecayModesOfAResistiveWire

/-- At the driver end, the mode shape equals a times its derivative with respect to position. It thus satisfies the current balance there. -/
theorem mode_shape_satisfies_driver_condition (x a : ℝ) (hx : 0 < x) (ha : 0 < a) :
    sin (x * 0) + a * x * cos (x * 0) = a * deriv (fun u ↦ sin (x * u) + a * x * cos (x * u)) 0 := by
  have hder : HasDerivAt (fun u ↦ sin (x * u) + a * x * cos (x * u)) _ 0 :=
    ((hasDerivAt_id' _).const_mul x).sin.fun_add (((hasDerivAt_id' _).const_mul x).cos.const_mul (a * x))
  rw [hder.deriv]
  norm_num

/-- For the mode shape, the difference v′(1) − b·x²·v(1) between the two sides of the load condition equals x·((1 − a·b·x²)·cos x − (a + b)·x·sin x). -/
theorem load_condition_residual_of_mode_shape (x a b : ℝ) (hx : 0 < x) (ha : 0 < a) (hb : 0 < b) :
    deriv (fun u ↦ sin (x * u) + a * x * cos (x * u)) 1 - b * x ^ 2 * (sin (x * 1) + a * x * cos (x * 1)) = x * ((1 - a * b * x ^ 2) * cos x - (a + b) * x * sin x) := by
  have hder : HasDerivAt (fun u ↦ sin (x * u) + a * x * cos (x * u)) _ 1 :=
    ((hasDerivAt_id' _).const_mul x).sin.fun_add (((hasDerivAt_id' _).const_mul x).cos.const_mul (a * x))
  rw [hder.deriv]
  ring

end DecayModesOfAResistiveWire
